import Mathlib

/-!
# Slowing of a spinning ball in a rarefied gas

A uniform solid ball of radius a and density rho spins about a fixed axis through its centre in an ideal, free-molecular gas at rest. The gas has pressure p, molecular mass m and n molecules per volume; kT is the Boltzmann constant times the temperature. The mean molecular speed is called cb or cs. On average, molecules striking the surface lose the fraction s of their tangential momentum relative to it. The relative slowing rate is −(dω/dt)/ω, with ω the angular speed.

For the timing of the ball, t1 and t2 are the durations of two successive counts of equally many turns, and g is the variable for the total relative slowing rate, taken as constant in time. The actual rate satisfies exp(g·t1) + exp(−g·t2) = 2.
-/

open Real

namespace SlowingOfASpinningBallIn

/-- The gas drag torque per angular speed, 16·s·p·a⁴/(3·cb), divided by the ball's moment of inertia, 8π·rho·a⁵/15, equals 10·s·p/(π·rho·a·cb). -/
theorem drag_coefficient_div_moment_of_inertia (s a rho p cb : ℝ) (hs : 0 < s) (ha : 0 < a) (hrho : 0 < rho) (hp : 0 < p) (hcb : 0 < cb) :
    16 * s * p * a ^ 4 / (3 * cb) / (8 * π * rho * a ^ 5 / 15) = 10 * s * p / (π * rho * a * cb) := by
  field_simp
  ring

/-- With the pressure written as n·kT and the mean speed cs = √(8kT/(πm)), the relative slowing rate due to the gas equals 5s/4 times the ratio of gas density to ball density times cs/a. -/
theorem slowing_rate_eq_density_ratio_mul_speed_div_radius (m kT n s a rho cs : ℝ) (hm : 0 < m) (hkT : 0 < kT) (hn : 0 < n) (hs : 0 < s)
    (ha : 0 < a) (hrho : 0 < rho) (ecs : cs = √(8 * kT / (π * m))) :
    10 * s * n * kT / (π * rho * a * cs) = 5 * s / 4 * (n * m / rho) * (cs / a) := by
  subst ecs
  grind

/-- The derivative of exp(g·t1) + exp(−g·t2) with respect to the slowing rate g, taken at g = 0, is the duration of the first count minus that of the second. -/
theorem deriv_timing_expression_at_zero_rate (t1 t2 : ℝ) (ht1 : 0 < t1) (ht2 : 0 < t2) :
    deriv (fun g ↦ exp (g * t1) + exp ((-g) * t2)) 0 = t1 - t2 := by
  have hder : HasDerivAt (fun g ↦ exp (g * t1) + exp ((-g) * t2)) _ 0 :=
    ((hasDerivAt_id' _).mul_const t1).exp.fun_add ((hasDerivAt_id' _).fun_neg.mul_const t2).exp
  rw [hder.deriv]
  simp
  ring

end SlowingOfASpinningBallIn
